import Mathlib

/-!
# Tian's equation and the melting peak in heat-flux calorimetry

A sample cell and a reference cell, with constant heat capacities cs and cr, are each connected to a furnace block through the thermal resistance r. The block is heated at the constant rate b. At time t (a number in a fixed unit) the block, sample and reference temperatures, counted from the block temperature at t = 0, are Tblock = b·t, Tsam and Tref. The reference lags the block by b·r·cr. As an example, the sample lags it by a·t²·exp(−t) with a > 0. Pabs is the power absorbed by a transition in the sample, negative if released, as given by the sample's heat balance.

For a melting peak, δ is the rise in block temperature from onset to peak, and δ₀ is its limit for cs → 0 at fixed r, b and heat of fusion. Then x = b·r·cs/δ₀, and δ/δ₀ = √(1 + x²) − x.
-/

open Real

namespace TianSEquationAndTheMelting

/-- A reference temperature that lags the block by b·r·cr satisfies the heat balance of the reference cell: cr times its heating rate equals the heat flow (Tblock − Tref)/r. -/
theorem reference_lag_satisfies_heat_balance (t b r cr Tblock Tref : ℝ) (ht : 0 < t) (hb : 0 < b) (hr : 0 < r) (hcr : 0 < cr)
    (eTblock : Tblock = b * t) (eTref : Tref = b * t - b * r * cr) :
    cr * deriv (fun t ↦ b * t - b * r * cr) t = (Tblock - Tref) / r := by
  subst eTref eTblock
  have hder : HasDerivAt (fun t ↦ b * t - b * r * cr) _ t :=
    ((hasDerivAt_id' _).const_mul b).sub_const (b * r * cr)
  rw [hder.deriv]
  field_simp
  ring

/-- For the example sample temperature b·t − a·t²·exp(−t), Tian's equation with its heating term holds: (Tref − Tsam)/r plus cs times the time derivative of Tref − Tsam equals Pabs + (cs − cr)·b. -/
theorem tian_equation_for_example_sample_temperature (t a b r cs cr Tblock Tsam Pabs Tref : ℝ) (ht : 0 < t) (ha : 0 < a) (hb : 0 < b)
    (hr : 0 < r) (hcs : 0 < cs) (hcr : 0 < cr) (eTblock : Tblock = b * t)
    (eTsam : Tsam = b * t - a * t ^ 2 * exp (-t))
    (ePabs : Pabs = (Tblock - Tsam) / r - cs * deriv (fun t ↦ b * t - a * t ^ 2 * exp (-t)) t)
    (eTref : Tref = b * t - b * r * cr) :
    (Tref - Tsam) / r + cs * deriv (fun t ↦ b * t - b * r * cr - (b * t - a * t ^ 2 * exp (-t))) t = Pabs + (cs - cr) * b := by
  subst eTref ePabs eTsam eTblock
  have hder1 : HasDerivAt (fun t ↦ b * t - b * r * cr - (b * t - a * t ^ 2 * exp (-t))) _ t :=
    (((hasDerivAt_id' _).const_mul b).sub_const (b * r * cr)).fun_sub (((hasDerivAt_id' _).const_mul b).fun_sub ((((hasDerivAt_id' _).fun_pow 2).const_mul a).fun_mul (hasDerivAt_id' _).fun_neg.exp))
  have hder2 : HasDerivAt (fun t ↦ b * t - a * t ^ 2 * exp (-t)) _ t :=
    ((hasDerivAt_id' _).const_mul b).fun_sub ((((hasDerivAt_id' _).fun_pow 2).const_mul a).fun_mul (hasDerivAt_id' _).fun_neg.exp)
  rw [hder1.deriv, hder2.deriv]
  field_simp
  ring

/-- The derivative of the ratio δ/δ₀ = √(1 + x²) − x with respect to x is x/√(1 + x²) − 1. -/
theorem deriv_onset_to_peak_ratio (x : ℝ) (hx : 0 < x) :
    deriv (fun x ↦ √(1 + x ^ 2) - x) x = x / √(1 + x ^ 2) - 1 := by
  have hder : HasDerivAt (fun x ↦ √(1 + x ^ 2) - x) _ x :=
    ((((hasDerivAt_id' _).fun_pow 2).const_add 1).sqrt (by positivity)).fun_sub (hasDerivAt_id' _)
  rw [hder.deriv]
  ring

end TianSEquationAndTheMelting
